import Mathlib

/-!
# The lever rule and back diffusion in a freezing binary alloy

A binary alloy of overall solute mass fraction C₀ freezes in a closed cell of width L, with well-mixed liquid, equilibrium at the interface and a straight liquidus. The constant partition coefficient k (0<k<1) is the solid-to-liquid composition ratio at the interface. T is the temperature, Tl the alloy's liquidus temperature, and dd the pure solvent's melting point minus Tl. At reduced undercooling u = (Tl−T)/dd, the liquid has composition (1+u)C₀. Complete back diffusion makes the solid uniform and gives the lever-rule solid mass fraction u/((1−k)(1+u)). Otherwise the solid has a mean solute deficit v (its interface composition minus its mean composition, in units of C₀), and solute balance gives the solid fraction u/((1−k)(1+u)+v). Fo = D·dd/(rL²) is the Fourier number for constant solute diffusivity D in the solid and constant cooling rate r.
-/

open Real

namespace TheLeverRuleAndBackDiffusion

/-- With the lever-rule solid fraction, solid of composition k(1+u) and liquid of composition 1+u average to the overall composition 1, all in units of C₀. -/
theorem lever_fraction_conserves_solute (k u : ℝ) (hk : 0 < k) (hu : 0 < u) (hne : (1 - k) * (1 + u) ≠ 0) :
    u / ((1 - k) * (1 + u)) * k * (1 + u) + (1 - u / ((1 - k) * (1 + u))) * (1 + u) = 1 := by
  grind

/-- The lever-rule solid fraction f satisfies (1−k)(1+u)·df/du = (1−f) + kf. This is the differential solute balance with back-diffusion term kf. -/
theorem lever_fraction_satisfies_differential_solute_balance (k u : ℝ) (hk : 0 < k) (hu : 0 < u) (hne : (1 - k) * (1 + u) ≠ 0) :
    (1 - k) * (1 + u) * deriv (fun u ↦ u / ((1 - k) * (1 + u))) u = 1 - u / ((1 - k) * (1 + u)) + k * u / ((1 - k) * (1 + u)) := by
  have hder : HasDerivAt (fun u ↦ u / ((1 - k) * (1 + u))) _ u :=
    (hasDerivAt_id' _).fun_div (((hasDerivAt_id' _).const_add 1).const_mul (1 - k)) hne
  rw [hder.deriv]
  grind

/-- For u > 0, the derivative of the lever-rule solid fraction with respect to u is 1/((1−k)(1+u)²). -/
theorem lever_slope_in_reduced_undercooling (k u : ℝ) (hk : 0 < k) (hu : 0 < u) (hne : (1 - k) * (1 + u) ≠ 0) (hne1 : 1 - k ≠ 0) :
    deriv (fun u ↦ u / ((1 - k) * (1 + u))) u = 1 / (1 + u) ^ 2 / (1 - k) := by
  have hder : HasDerivAt (fun u ↦ u / ((1 - k) * (1 + u))) _ u :=
    (hasDerivAt_id' _).fun_div (((hasDerivAt_id' _).const_add 1).const_mul (1 - k)) hne
  rw [hder.deriv]
  field_simp
  ring

/-- Written in terms of temperature, the lever-rule expression (Tl−T)/((1−k)(Tl+dd−T)) has the derivative −1/((1−k)·dd) with respect to T at the liquidus T = Tl. -/
theorem lever_temperature_slope_at_liquidus (k Tl dd : ℝ) (hk : 0 < k) (hTl : 0 < Tl) (hdd : 0 < dd)
    (hne : (1 - k) * (Tl + dd - Tl) ≠ 0) (hne1 : (1 - k) * dd ≠ 0) :
    deriv (fun T ↦ (Tl - T) / ((1 - k) * (Tl + dd - T))) Tl = (-1) / ((1 - k) * dd) := by
  have hder : HasDerivAt (fun T ↦ (Tl - T) / ((1 - k) * (Tl + dd - T))) _ Tl :=
    ((hasDerivAt_id' _).const_sub Tl).fun_div (((hasDerivAt_id' _).const_sub (Tl + dd)).const_mul (1 - k)) (by positivity)
  rw [hder.deriv]
  grind

/-- At the equilibrium solidus u = (1−k)/k, the derivative of the lever-rule expression with respect to u is k²/(1−k). -/
theorem lever_slope_at_solidus (k : ℝ) (hk : 0 < k) (hne : (1 - k) * (1 + (1 - k) / k) ≠ 0) (hne1 : 1 - k ≠ 0) :
    deriv (fun u ↦ u / ((1 - k) * (1 + u))) ((1 - k) / k) = k ^ 2 / (1 - k) := by
  have hder : HasDerivAt (fun u ↦ u / ((1 - k) * (1 + u))) _ ((1 - k) / k) :=
    (hasDerivAt_id' _).fun_div (((hasDerivAt_id' _).const_add 1).const_mul (1 - k)) (by positivity)
  rw [hder.deriv]
  field_simp
  ring

/-- For a mean solute deficit v > 0, the lever-rule fraction minus the solid fraction f = u/((1−k)(1+u)+v) equals f·v/((1−k)(1+u)). -/
theorem shortfall_from_lever_fraction_due_to_solute_deficit (k u v : ℝ) (hk : 0 < k) (hu : 0 < u) (hv : 0 < v) (hne : (1 - k) * (1 + u) ≠ 0)
    (hne1 : (1 - k) * (1 + u) + v ≠ 0) :
    u / ((1 - k) * (1 + u)) - u / ((1 - k) * (1 + u) + v) = u / ((1 - k) * (1 + u) + v) * v / ((1 - k) * (1 + u)) := by
  grind

/-- The cubic expression ku³/(3Fo(1−k)⁴) and the quadratic expression ku²/(2(1−k)²), which serve as bounds on the shortfall from the lever-rule fraction, are equal at u = 3(1−k)²Fo/2. -/
theorem cubic_and_quadratic_bounds_equal_at_crossover (k Fo : ℝ) (hk : 0 < k) (hFo : 0 < Fo) (hne : 3 * Fo * (1 - k) ^ 4 ≠ 0)
    (hne1 : 2 * (1 - k) ^ 2 ≠ 0) :
    k * (3 * (1 - k) ^ 2 * Fo / 2) ^ 3 / (3 * Fo * (1 - k) ^ 4) = k * (3 * (1 - k) ^ 2 * Fo / 2) ^ 2 / (2 * (1 - k) ^ 2) := by
  field_simp

end TheLeverRuleAndBackDiffusion
